import Mathlib

/-!
# Sensitivity of a computed acceptor density to errors in hole-profile data

In p-type silicon in thermal equilibrium at uniform temperature T, with Boltzmann statistics for the holes, uniform permittivity ε and only holes and ionised dopants as charge, the net density of ionised acceptors is N = p − (εkT/q²)(ln p)″. Here p is the hole density, q the elementary charge, k the Boltzmann constant, and a prime means d/dx, with x the depth. The second derivative is replaced by a three-point difference of ln p.

Pz is the error-free hole density at the central point, Bs = εkT/q², and dl is the spacing of the points. The errors in ln p are e0 at the central point and e1 and e2 at the two outer points. The expression Pz·exp(e0) − Bs·(e1 + e2 − 2·e0)/dl² is the computed N up to a term that does not depend on the errors.
-/

open Real

namespace SensitivityOfAComputedAcceptorDensity

/-- The derivative of the computed net acceptor density with respect to the error e0 in the central value of ln p, taken at e0 = 0, is Pz + 2·Bs/dl². -/
theorem acceptor_density_sensitivity_to_central_error (Pz Bs dl e1 e2 : ℝ) (hPz : 0 < Pz) (hBs : 0 < Bs) (hdl : 0 < dl) :
    deriv (fun e0 ↦ Pz * exp e0 - Bs * (e1 + e2 - 2 * e0) / dl ^ 2) 0 = Pz + 2 * Bs / dl ^ 2 := by
  have hder : HasDerivAt (fun e0 ↦ Pz * exp e0 - Bs * (e1 + e2 - 2 * e0) / dl ^ 2) _ 0 :=
    ((hasDerivAt_id' _).exp.const_mul Pz).fun_sub (((((hasDerivAt_id' _).const_mul 2).const_sub (e1 + e2)).const_mul Bs).div_const (dl ^ 2))
  rw [hder.deriv]
  simp
  ring

/-- The derivative of the computed net acceptor density with respect to the error e1 in an outer value of ln p is −Bs/dl², whatever the values of the three errors. -/
theorem acceptor_density_sensitivity_to_outer_error (Pz Bs dl e0 e1 e2 : ℝ) (hPz : 0 < Pz) (hBs : 0 < Bs) (hdl : 0 < dl) :
    deriv (fun e1 ↦ Pz * exp e0 - Bs * (e1 + e2 - 2 * e0) / dl ^ 2) e1 = (-Bs) / dl ^ 2 := by
  have hder : HasDerivAt (fun e1 ↦ Pz * exp e0 - Bs * (e1 + e2 - 2 * e0) / dl ^ 2) _ e1 :=
    (((((hasDerivAt_id' _).add_const e2).sub_const (2 * e0)).const_mul Bs).div_const (dl ^ 2)).const_sub (Pz * exp e0)
  rw [hder.deriv]
  ring

end SensitivityOfAComputedAcceptorDensity
